import Mathlib

/-!
# Spreading of heat into a half-space: point source and oblate spheroidal scale factors

Heat flows steadily by Fourier's law into a half-space of uniform conductivity ks, whose surface is insulated except at the source. For heat flow Qs entering at one point, the temperature rise at distance ss is Qs/(2π·ks·ss).

For an isothermal disc of radius a, oblate spheroidal coordinates xi and eta are used, with distance from the axis r = a√[(1 + xi²)(1 − eta²)] and depth z = a·xi·eta, where xi ≥ 0 and 0 ≤ eta ≤ 1. The disc is xi = 0 and the insulated plane around it is eta = 0. The scale factors for xi, eta and the azimuth are taken as given: h₁ = a√[(xi² + eta²)/(1 + xi²)], h₂ = a√[(xi² + eta²)/(1 − eta²)] and h₃ = r. The combination h₂h₃/h₁ enters Laplace's equation for a temperature depending on xi alone.
-/

open Real

namespace SpreadingOfHeatIntoAHalf

/-- For positive ss, ks and Qs, the radial Fourier flux of the temperature rise Qs/(2π·ks·ss), multiplied by the hemisphere area 2π·ss², equals the heat flow Qs. -/
theorem point_source_heat_flow_through_hemisphere (ss ks Qs : ℝ) (hss : 0 < ss) (hks : 0 < ks) (hQs : 0 < Qs) :
    (-ks) * deriv (fun ss ↦ Qs / (2 * π * ks * ss)) ss * 2 * π * ss ^ 2 = Qs := by
  have hder : HasDerivAt (fun ss ↦ Qs / (2 * π * ks * ss)) _ ss :=
    (hasDerivAt_const _ Qs).fun_div ((hasDerivAt_id' _).const_mul (2 * π * ks)) (by positivity)
  rw [hder.deriv]
  field_simp
  ring

/-- For positive xi and eta with eta² ≠ 1, the combination h₂²h₃²/h₁² of the squared oblate spheroidal scale factors, each in units of a², equals (1 + xi²)², which does not depend on eta. -/
theorem squared_scale_factor_ratio_independent_of_eta (xi eta : ℝ) (hxi : 0 < xi) (heta : 0 < eta) (hne : 1 - eta ^ 2 ≠ 0) :
    (xi ^ 2 + eta ^ 2) / (1 - eta ^ 2) * (1 + xi ^ 2) * (1 - eta ^ 2) / ((xi ^ 2 + eta ^ 2) / (1 + xi ^ 2)) = (1 + xi ^ 2) ^ 2 := by
  field_simp

end SpreadingOfHeatIntoAHalf
